import Mathlib

/-!
# Phonon-mediated interaction between electrons in an elastic metal

Electrons in a metal interact by exchanging phonons. The coupling is weak and no transition is resonant. An electron loses the energy d in a scattering process, and w is the phonon energy.

The lattice is treated as an elastic continuum of mass density rho and volume Os. A dilation shifts the electron energy by Ds times the dilation. A longitudinal wave has wave number qs, speed vs and angular frequency vs·qs, and hb is the reduced Planck constant. The squared electron–phonon coupling is then hb·Ds²·qs²/(2·rho·Os·vs·qs). On shell, where the electron energy does not change, the interaction is −2 times this square divided by the phonon energy hb·vs·qs.

In the static picture, an electron density variation ns meets a longitudinal strain es in a lattice of longitudinal modulus c1. The energy density is c1·es²/2 + Ds·ns·es.
-/

open Real

namespace PhononMediatedInteractionBetweenElectronsIn

/-- The emission fraction 1/(d − w) minus the absorption fraction 1/(d + w) equals a single fraction with twice the phonon energy in the numerator and d² − w² in the denominator. -/
theorem emission_sub_absorption_fraction (w d : ℝ) (hw : 0 < w) (hd : 0 < d) (hne : d - w ≠ 0) (hne1 : d ^ 2 - w ^ 2 ≠ 0) :
    1 / (d - w) - 1 / (d + w) = 2 * w / (d ^ 2 - w ^ 2) := by
  field_simp
  ring

/-- With the coupling to a longitudinal wave inserted, the on-shell interaction equals −Ds²/(rho·vs²·Os). The wave number and the reduced Planck constant cancel. -/
theorem on_shell_interaction_eq_elastic_form (hb rho vs qs Ds Os : ℝ) (hhb : 0 < hb) (hrho : 0 < rho) (hvs : 0 < vs) (hqs : 0 < qs)
    (hDs : 0 < Ds) (hOs : 0 < Os) :
    (-2) * (hb * Ds ^ 2 * qs ^ 2 / (2 * rho * Os * vs * qs)) / (hb * vs * qs) = (-Ds ^ 2) / (rho * vs ^ 2 * Os) := by
  field_simp

/-- The derivative of the static energy density with respect to the strain es is zero at the strain −Ds·ns/c1. -/
theorem energy_density_stationary_in_strain (Ds ns c1 : ℝ) (hDs : 0 < Ds) (hns : 0 < ns) (hc1 : 0 < c1) :
    deriv (fun es ↦ c1 * es ^ 2 / 2 + Ds * ns * es) ((-Ds) * ns / c1) = 0 := by
  have hder : HasDerivAt (fun es ↦ c1 * es ^ 2 / 2 + Ds * ns * es) _ ((-Ds) * ns / c1) :=
    ((((hasDerivAt_id' _).fun_pow 2).const_mul c1).div_const 2).fun_add ((hasDerivAt_id' _).const_mul (Ds * ns))
  rw [hder.deriv]
  grind

/-- At the strain −Ds·ns/c1, the static energy density equals −Ds²·ns²/(2·c1). -/
theorem energy_density_at_stationary_strain (Ds ns c1 : ℝ) (hDs : 0 < Ds) (hns : 0 < ns) (hc1 : 0 < c1) :
    c1 * ((-Ds) * ns / c1) ^ 2 / 2 + Ds * ns * ((-Ds) * ns / c1) = (-Ds ^ 2) * ns ^ 2 / (2 * c1) := by
  field_simp
  ring

end PhononMediatedInteractionBetweenElectronsIn
